import Mathlib

/-!
# Lattice stabilities and melting points of two solid phases

A pure substance at fixed pressure has two solid phases, α and β, and a liquid. The three phases have equal molar heat capacities, so the differences of their molar Gibbs energies are linear in the absolute temperature T. H1 and S1 are the molar enthalpy and entropy of the liquid minus those of α. H2 and S2 are the molar enthalpy and entropy of β minus those of α, both taken as positive where they appear. For the opposite case, in which β has the lower entropy, s is the molar entropy of α minus that of β, a positive quantity. ta is the melting point of α, and t0 is the temperature at which α and β have equal Gibbs energies.
-/

open Real

namespace LatticeStabilitiesAndMeltingPointsOf

/-- The molar Gibbs energy changes, in their linear forms, add up to zero around the cycle from α to β to liquid and back to α. -/
theorem lattice_stabilities_sum_to_zero_around_cycle (T H1 S1 H2 S2 : ℝ) (hT : 0 < T) (hH1 : 0 < H1) (hS1 : 0 < S1) (hH2 : 0 < H2)
    (hS2 : 0 < S2) :
    H2 - T * S2 + (H1 - H2 - T * (S1 - S2)) - (H1 - T * S1) = 0 := by
  ring

/-- The melting point of α minus that of β equals the molar Gibbs energy of β minus that of α, taken at the melting point of α, divided by the entropy of melting of β. The entropy of melting of β, S1 − S2, is assumed to be nonzero. -/
theorem melting_point_difference_eq_gibbs_difference_div_entropy (H1 S1 H2 S2 : ℝ) (hH1 : 0 < H1) (hS1 : 0 < S1) (hH2 : 0 < H2) (hS2 : 0 < S2)
    (hne : S1 - S2 ≠ 0) :
    H1 / S1 - (H1 - H2) / (S1 - S2) = (H2 - H1 / S1 * S2) / (S1 - S2) := by
  field_simp
  ring

/-- With the melting point of β written as the mean of ta and t0 with weights S1 and s, the melting point of α minus that of β is the fraction s/(S1 + s) of ta − t0. -/
theorem alpha_melting_point_sub_beta_melting_point (S1 ta t0 s : ℝ) (hS1 : 0 < S1) (hta : 0 < ta) (ht0 : 0 < t0) (hs : 0 < s) :
    ta - (S1 * ta + s * t0) / (S1 + s) = s * (ta - t0) / (S1 + s) := by
  field_simp
  ring

/-- With the melting point of β written as the same weighted mean, the melting point of β minus the α/β transition temperature is the fraction S1/(S1 + s) of ta − t0. -/
theorem beta_melting_point_sub_transition_temperature (S1 ta t0 s : ℝ) (hS1 : 0 < S1) (hta : 0 < ta) (ht0 : 0 < t0) (hs : 0 < s) :
    (S1 * ta + s * t0) / (S1 + s) - t0 = S1 * (ta - t0) / (S1 + s) := by
  field_simp
  ring

end LatticeStabilitiesAndMeltingPointsOf
